import Mathlib

/-!
# Fragility and the WLF form of the Vogel–Fulcher–Tammann law

An undercooled liquid in metastable equilibrium is assumed to have the relaxation time τ(T) = τ₀ exp[d·t0/(T − t0)], the Vogel–Fulcher–Tammann (VFT) law, with strength parameter d and divergence temperature t0. The glass transition temperature is g, w = g − t0, and th = T − g. The number mm, also written M, is log₁₀(τ(g)/τ₀); log is the natural logarithm. The variable y is g/T, and u is 1/T. The fragility is the derivative of log₁₀ τ with respect to y at y = 1. The number q is log₁₀(τ(g)/τ(T₁)), the decades by which τ drops from g to a fixed higher temperature T₁. For fixed g, T₁ and M, the fragility is proportional to q/(M − q).
-/

open Real

namespace FragilityAndTheWlfFormOf

/-- The fragility of a VFT liquid, the slope of log₁₀(τ/τ₀) against y at y = 1, equals mm + mm² ln 10 / d. -/
theorem fragility_eq_of_strength_parameter (d t0 w mm : ℝ) (hd : 0 < d) (ht0 : 0 < t0) (hw : 0 < w) (hne : w * log 10 ≠ 0)
    (hne1 : ((t0 + w) / 1 - t0) * log 10 ≠ 0) (emm : mm = d * t0 / (w * log 10)) :
    deriv (fun y ↦ d * t0 / (((t0 + w) / y - t0) * log 10)) 1 = mm + mm ^ 2 * log 10 / d := by
  subst emm
  have hder : HasDerivAt (fun y ↦ d * t0 / (((t0 + w) / y - t0) * log 10)) _ 1 :=
    (hasDerivAt_const _ (d * t0)).fun_div ((((hasDerivAt_const _ (t0 + w)).fun_div (hasDerivAt_id' _) (by positivity)).sub_const t0).mul_const (log 10)) (by positivity)
  rw [hder.deriv]
  grind

/-- The VFT expression for log₁₀(τ(T)/τ(g)) equals the Williams–Landel–Ferry form −mm·th/(w + th), with the constants mm and w. -/
theorem vft_log_ratio_eq_wlf_form (d t0 w th g mm : ℝ) (hd : 0 < d) (ht0 : 0 < t0) (hw : 0 < w) (hth : 0 < th)
    (hne : w * log 10 ≠ 0) (hne1 : (g + th - t0) * log 10 ≠ 0) (eg : g = t0 + w)
    (emm : mm = d * t0 / (w * log 10)) :
    d * t0 / ((g + th - t0) * log 10) - mm = (-mm) * th / (w + th) := by
  subst emm eg
  grind

/-- The derivative of the VFT exponent ln(τ/τ₀) with respect to the inverse temperature u is d·t0/(1 − t0·u)². This is the apparent activation energy divided by the Boltzmann constant. -/
theorem deriv_log_relaxation_time_inverse_temperature (d t0 u : ℝ) (hd : 0 < d) (ht0 : 0 < t0) (hu : 0 < u) (hne : 1 / u - t0 ≠ 0)
    (hne1 : (1 - t0 * u) ^ 2 ≠ 0) :
    deriv (fun u ↦ d * t0 / (1 / u - t0)) u = d * t0 / (1 - t0 * u) ^ 2 := by
  have hder : HasDerivAt (fun u ↦ d * t0 / (1 / u - t0)) _ u :=
    (hasDerivAt_const _ (d * t0)).fun_div (((hasDerivAt_const _ 1).fun_div (hasDerivAt_id' _) (by positivity)).sub_const t0) hne
  rw [hder.deriv]
  field_simp
  ring

/-- The relative change of q/(M − q), and so of the fragility, per small relative change of q is M/(M − q). -/
theorem relative_sensitivity_of_fragility_to_decades (M q : ℝ) (hM : 0 < M) (hq : 0 < q) (hne : q / (M - q) ≠ 0) (hne1 : M - q ≠ 0) :
    q * deriv (fun q ↦ q / (M - q)) q / (q / (M - q)) = M / (M - q) := by
  have hder : HasDerivAt (fun q ↦ q / (M - q)) _ q :=
    (hasDerivAt_id' _).fun_div ((hasDerivAt_id' _).const_sub M) hne1
  rw [hder.deriv]
  field_simp
  ring

end FragilityAndTheWlfFormOf
